import Mathlib

/-!
# Composition of a strained cubic alloy layer from the 004 X-ray peak splitting

A uniformly strained cubic (001) alloy layer A₁₋ₓBₓ with a free surface lies on pure A (lattice parameter aₛ). The layer's lattice parameters are sa (stress-free), sb (along both in-plane axes) and a⊥ (normal). Hooke's law gives the normal strain −kk·(sb−sa)/sa, where kk = 2C₁₂/C₁₁, with composition-independent elastic constants. By Vegard's law the misfit mm = (sa−aₛ)/aₛ equals sp·x, where sp is the misfit of pure B on A. The degree of relaxation rr = (sb−aₛ)/(sa−aₛ) is zero for a coherent layer; etarel is the perpendicular mismatch (a⊥−aₛ)/aₛ at relaxation rr.

In a symmetric 004 X-ray scan, th is the substrate's Bragg angle and ee is the layer's Bragg angle minus th, in radians. Bragg's law gives the perpendicular mismatch etas = sin(th)/sin(th+ee) − 1, and xs = etas/((1+kk)·sp) is the composition inferred assuming coherence.
-/

open Real

namespace CompositionOfAStrainedCubicAlloy

/-- For positive ee, th, kk and sp with sin(th+ee) ≠ 0, the derivative of the inferred composition xs with respect to the elastic ratio kk, at fixed angles and sp, is −xs/(1+kk). -/
theorem inferred_composition_deriv_elastic_ratio (ee th kk sp etas xs : ℝ) (hee : 0 < ee) (hth : 0 < th) (hkk : 0 < kk) (hsp : 0 < sp)
    (hne : sin (th + ee) ≠ 0) (eetas : etas = sin th / sin (th + ee) - 1)
    (exs : xs = etas / ((1 + kk) * sp)) :
    deriv (fun kk ↦ (sin th / sin (th + ee) - 1) / ((1 + kk) * sp)) kk = (-xs) / (1 + kk) := by
  subst exs eetas
  have hder : HasDerivAt (fun kk ↦ (sin th / sin (th + ee) - 1) / ((1 + kk) * sp)) _ kk :=
    (hasDerivAt_const _ (sin th / sin (th + ee) - 1)).fun_div (((hasDerivAt_id' _).const_add 1).mul_const sp) (by positivity)
  rw [hder.deriv]
  field_simp
  ring

/-- For positive ee, th, kk and sp with sin(th+ee) ≠ 0, the derivative of the inferred composition xs with respect to the misfit sp of pure B, at fixed angles and kk, is −xs/sp. -/
theorem inferred_composition_deriv_pure_misfit (ee th kk sp etas xs : ℝ) (hee : 0 < ee) (hth : 0 < th) (hkk : 0 < kk) (hsp : 0 < sp)
    (hne : sin (th + ee) ≠ 0) (eetas : etas = sin th / sin (th + ee) - 1)
    (exs : xs = etas / ((1 + kk) * sp)) :
    deriv (fun sp ↦ (sin th / sin (th + ee) - 1) / ((1 + kk) * sp)) sp = (-xs) / sp := by
  subst exs eetas
  have hder : HasDerivAt (fun sp ↦ (sin th / sin (th + ee) - 1) / ((1 + kk) * sp)) _ sp :=
    (hasDerivAt_const _ (sin th / sin (th + ee) - 1)).fun_div ((hasDerivAt_id' _).const_mul (1 + kk)) (by positivity)
  rw [hder.deriv]
  field_simp
  ring

/-- For positive kk, sa and sb, with the normal lattice parameter a⊥ = sa·(1 − kk·(sb−sa)/sa), the weighted mean (a⊥ + kk·sb)/(1+kk) equals the stress-free lattice parameter sa. -/
theorem stress_free_parameter_from_strained_parameters (kk sa sb : ℝ) (hkk : 0 < kk) (hsa : 0 < sa) (hsb : 0 < sb) :
    (sa * (1 - kk * (sb - sa) / sa) + kk * sb) / (1 + kk) = sa := by
  field_simp
  ring

/-- For positive mm, rr and kk, the perpendicular mismatch etarel of a layer with stress-free lattice parameter aₛ(1+mm) and in-plane lattice parameter aₛ(1+rr·mm) equals (1 + kk·(1−rr))·mm. -/
theorem perpendicular_mismatch_of_relaxed_layer (mm rr kk etarel : ℝ) (hmm : 0 < mm) (hrr : 0 < rr) (hkk : 0 < kk)
    (eetarel : etarel = (1 + mm) * (1 - kk * (1 + rr * mm - (1 + mm)) / (1 + mm)) - 1) :
    etarel = (1 + kk * (1 - rr)) * mm := by
  subst eetarel
  field_simp
  ring

/-- For positive mm, rr and kk, the quotient etarel/((1+kk)·mm), which is the composition inferred assuming coherence divided by the true composition, equals 1 − kk·rr/(1+kk). -/
theorem apparent_to_true_composition_ratio (mm rr kk etarel : ℝ) (hmm : 0 < mm) (hrr : 0 < rr) (hkk : 0 < kk)
    (eetarel : etarel = (1 + mm) * (1 - kk * (1 + rr * mm - (1 + mm)) / (1 + mm)) - 1) :
    etarel / ((1 + kk) * mm) = 1 - kk * rr / (1 + kk) := by
  subst eetarel
  field_simp
  ring

end CompositionOfAStrainedCubicAlloy
